import Mathlib

/-!
# Self-limited catalytic silica growth: mean yield per site and pressure sensitivity of insertion

Silica grows on independent aluminium sites, all active when a constant silanol pressure p is applied. An active site inserts silanols as a Poisson process of rate g until cross-linking shuts it off irreversibly at constant rate c.

In the first theorem, mu = g/c, and x = ct is the dimensionless time after a pulse of length t. The number of insertions per site has the generating function (1 + u·exp(−(1 + u)x))/(1 + u), with u = mu·(1 − z), taken as given. Its z-derivative at z = 1 is the mean number, mean1.

In the second theorem, insertion follows a Langmuir law, g ∝ yy/(1 + yy), where yy = Kp and K is the binding constant. Here x is instead the fraction of p reaching the sites through the film, so the insertion rate is multiplied by x(1 + yy)/(1 + yy·x).
-/

open Real

namespace SelfLimitedCatalyticSilicaGrowthMean

/-- For positive mu and dimensionless time x, the mean number of insertions per site, defined as the derivative of the generating function at z = 1, equals mu·(1 − exp(−x)). -/
theorem mean_insertions_from_generating_function (x mu mean1 : ℝ) (hx : 0 < x) (hmu : 0 < mu) (hne : 1 + mu * (1 - 1) ≠ 0)
    (emean1 : mean1 = deriv (fun z ↦ (1 + mu * (1 - z) * exp ((-(1 + mu * (1 - z))) * x)) / (1 + mu * (1 - z))) 1) :
    mean1 = mu * (1 - exp (-x)) := by
  subst emean1
  have hder : HasDerivAt (fun z ↦ (1 + mu * (1 - z) * exp ((-(1 + mu * (1 - z))) * x)) / (1 + mu * (1 - z))) _ 1 :=
    (((((hasDerivAt_id' _).const_sub 1).const_mul mu).fun_mul (((((hasDerivAt_id' _).const_sub 1).const_mul mu).const_add 1).fun_neg.mul_const x).exp).const_add 1).fun_div ((((hasDerivAt_id' _).const_sub 1).const_mul mu).const_add 1) (by positivity)
  rw [hder.deriv]
  ring

/-- For yy > 0, the derivative of the insertion-rate factor x(1 + yy)/(1 + yy·x) with respect to the pressure fraction x equals 1/(1 + yy) at x = 1, where the sites see the full applied pressure. -/
theorem slope_of_langmuir_rate_factor_at_full_pressure (yy : ℝ) (hyy : 0 < yy) :
    deriv (fun x ↦ x * (1 + yy) / (1 + yy * x)) 1 = 1 / (1 + yy) := by
  have hder : HasDerivAt (fun x ↦ x * (1 + yy) / (1 + yy * x)) _ 1 :=
    ((hasDerivAt_id' _).mul_const (1 + yy)).fun_div (((hasDerivAt_id' _).const_mul yy).const_add 1) (by positivity)
  rw [hder.deriv]
  field_simp
  ring

end SelfLimitedCatalyticSilicaGrowthMean
